import Mathlib

/-!
# Free-volume theory of colloid–polymer mixtures: overlap volume and free-volume coefficients

Hard-sphere colloids of radius R, volume v and volume fraction φ are mixed with ideal polymers of radius qR, whose centres stay at least R(1+q) from colloid centres. For two colloids at distance r, with 2R ≤ r ≤ 2R(1+q), the exclusion spheres overlap in a lens of volume v[(1+q)³−3(1+q)²(r/R)/4+(r/R)³/16].

The volume fraction open to polymer centres is α = exp(−w), where w is the insertion work in units of kT. With y = φ/(1−φ), the scaled-particle approximation takes w = −ln(1−φ)+3yq+(3y+9y²/2)q²+psp·q³, where psp = y+3y²+3y³ is its hard-sphere pressure in units of kT/v.

Qy denotes the value of the polynomial Q(y) = Aq·y+Bq·y²+Cq·y³, with coefficients Aq = 3q+3q²+q³, Bq = 9q²/2+3q³ and Cq = 3q³. Writing α = (1−φ)exp(−Q) gives the curvature d²α/dφ² = (1+y)³exp(−Q)[(dQ/dy)²−d²Q/dy²].
-/

open Real

namespace FreeVolumeTheoryOfColloidPolymer

/-- For two colloids in contact (r/R = 2), the lens volume divided by the polymer volume vq³ equals 1 + 3/(2q). -/
theorem contact_overlap_volume_per_polymer_volume (q : ℝ) (hq : 0 < q) :
    ((1 + q) ^ 3 - 3 * (1 + q) ^ 2 * 2 / 4 + 2 ^ 3 / 16) / q ^ 3 = 1 + 3 / (2 * q) := by
  field_simp
  ring

/-- With the scaled-particle pressure psp = y + 3y² + 3y³, the terms of the insertion work other than −ln(1−φ) add up to Q(y) = Aq·y + Bq·y² + Cq·y³. -/
theorem insertion_work_in_powers_of_y (q y Aq Bq Cq Qy psp : ℝ) (hq : 0 < q) (hy : 0 < y)
    (eAq : Aq = 3 * q + 3 * q ^ 2 + q ^ 3) (eBq : Bq = 9 * q ^ 2 / 2 + 3 * q ^ 3)
    (eCq : Cq = 3 * q ^ 3) (eQy : Qy = Aq * y + Bq * y ^ 2 + Cq * y ^ 3)
    (epsp : psp = y + 3 * y ^ 2 + 3 * y ^ 3) :
    3 * y * q + (3 * y + 9 * y ^ 2 / 2) * q ^ 2 + psp * q ^ 3 = Qy := by
  subst epsp eQy eCq eBq eAq
  ring

/-- The combination Aq² − 2Bq, which is the curvature d²α/dφ² of the free-volume fraction at φ = 0, equals 12q³ + 15q⁴ + 6q⁵ + q⁶. -/
theorem free_volume_curvature_constant_coefficient (q Aq Bq : ℝ) (hq : 0 < q) (eAq : Aq = 3 * q + 3 * q ^ 2 + q ^ 3)
    (eBq : Bq = 9 * q ^ 2 / 2 + 3 * q ^ 3) :
    Aq ^ 2 - 2 * Bq = 12 * q ^ 3 + 15 * q ^ 4 + 6 * q ^ 5 + q ^ 6 := by
  subst eBq eAq
  ring

/-- The combination 4Aq·Bq − 6Cq, which is the coefficient of y in the factor (dQ/dy)² − d²Q/dy² of the curvature of α, equals 36q³ + 90q⁴ + 54q⁵ + 12q⁶. -/
theorem free_volume_curvature_factor_linear_coefficient (q Aq Bq Cq : ℝ) (hq : 0 < q) (eAq : Aq = 3 * q + 3 * q ^ 2 + q ^ 3)
    (eBq : Bq = 9 * q ^ 2 / 2 + 3 * q ^ 3) (eCq : Cq = 3 * q ^ 3) :
    4 * Aq * Bq - 6 * Cq = 36 * q ^ 3 + 90 * q ^ 4 + 54 * q ^ 5 + 12 * q ^ 6 := by
  subst eCq eBq eAq
  ring

end FreeVolumeTheoryOfColloidPolymer
